import Mathlib

/-!
# Incomplete ionisation of donors in a two-dimensional channel: Boltzmann and Fermi–Dirac statistics

A two-dimensional parabolic band is in equilibrium at temperature T with independent, uncompensated donors of sheet density Ns, binding energy Ed and degeneracy g. Band electrons balance the ionised donors. Nc is kT times the density of states, Ks = (Nc/g)·exp(−Ed/kT), and ks = Nc/Ks. With z the Fermi level measured from the band edge in units of kT, the ionised fraction is 1/(1+ks·exp(z)).

Boltzmann statistics give the electron sheet density n0s = (Ks/2)(√(1+4Ns/Ks)−1), band filling es = n0s/Nc and ionised fraction fs = n0s/Ns; ss = (1−fs)/(2−fs). Fermi–Dirac statistics give a density n with exp(z) = exp(n/Nc)−1 and raise z by es/(2(2−fs)), to first order in es.

In the antiderivative theorem, x is the energy above the band edge in units of kT; in the band-edge theorem, x = n/Nc.
-/

open Real

namespace IncompleteIonisationOfDonorsInA

/-- For reduced energies x > 0, the derivative of −ln(1 + exp(z − x)) with respect to x is the Fermi–Dirac occupation 1/(1 + exp(x − z)). -/
theorem fermi_dirac_antiderivative (x z : ℝ) (hx : 0 < x) :
    deriv (fun x ↦ -log (1 + exp (z - x))) x = 1 / (1 + exp (x - z)) := by
  have hder : HasDerivAt (fun x ↦ -log (1 + exp (z - x))) _ x :=
    ((((hasDerivAt_id' _).const_sub z).exp.const_add 1).log (by positivity)).fun_neg
  rw [hder.deriv]
  simp only [Real.exp_add, Real.exp_sub, Real.exp_neg]
  field_simp
  ring

/-- For a filling x = n/Nc > 0, the occupation of a state at the band edge, 1/(1 + 1/exp(z)) with exp(z) written as exp(x) − 1, equals 1 − exp(−x). -/
theorem band_edge_occupation_from_filling (x : ℝ) (hx : 0 < x) (hne : 1 + 1 / (exp x - 1) ≠ 0) (hne1 : exp x - 1 ≠ 0) :
    1 / (1 + 1 / (exp x - 1)) = 1 - exp (-x) := by
  simp only [Real.exp_add, Real.exp_sub, Real.exp_neg]
  field_simp
  ring

/-- The derivative of the logarithm of the ionised fraction of the donors with respect to the reduced Fermi level z is minus the neutral fraction. -/
theorem deriv_log_ionised_fraction_eq_neg_neutral_fraction (ks z : ℝ) (hks : 0 < ks) :
    deriv (fun z ↦ log (1 / (1 + ks * exp z))) z = -(1 - 1 / (1 + ks * exp z)) := by
  have hder : HasDerivAt (fun z ↦ log (1 / (1 + ks * exp z))) _ z :=
    ((hasDerivAt_const _ 1).fun_div (((hasDerivAt_id' _).exp.const_mul ks).const_add 1) (by positivity)).log (by positivity)
  rw [hder.deriv]
  field_simp
  ring

/-- The shift es/(2(2 − fs)) of the reduced Fermi level, multiplied by the donors' response factor −(1 − fs), equals −ss·es/2. -/
theorem donor_response_to_first_order_fermi_shift (es fs ss : ℝ) (hes : 0 < es) (hfs : 0 < fs) (hne : 2 - fs ≠ 0) (hne1 : 2 * (2 - fs) ≠ 0)
    (ess : ss = (1 - fs) / (2 - fs)) :
    (-(1 - fs)) * es / (2 * (2 - fs)) = (-ss) * es / 2 := by
  subst ess
  field_simp

/-- The shift es/(2(2 − fs)) of the reduced Fermi level, less the band's first-order relative deficit es/2 at fixed Fermi level, equals −ss·es/2. -/
theorem first_order_fermi_shift_minus_band_deficit (es fs ss : ℝ) (hes : 0 < es) (hfs : 0 < fs) (hne : 2 - fs ≠ 0) (hne1 : 2 * (2 - fs) ≠ 0)
    (ess : ss = (1 - fs) / (2 - fs)) :
    es / (2 * (2 - fs)) - es / 2 = (-ss) * es / 2 := by
  subst ess
  field_simp
  ring

/-- At fixed Ks, the derivative of the Boltzmann electron density n0s with respect to the donor density Ns is Ks/(2·n0s + Ks). -/
theorem deriv_boltzmann_density_wrt_donor_density (Ks Ns n0s : ℝ) (hKs : 0 < Ks) (hNs : 0 < Ns) (hne : 2 * n0s + Ks ≠ 0)
    (en0s : n0s = Ks / 2 * (√(1 + 4 * Ns / Ks) - 1)) :
    deriv (fun Ns ↦ Ks / 2 * (√(1 + 4 * Ns / Ks) - 1)) Ns = Ks / (2 * n0s + Ks) := by
  subst en0s
  have hder : HasDerivAt (fun Ns ↦ Ks / 2 * (√(1 + 4 * Ns / Ks) - 1)) _ Ns :=
    ((((((hasDerivAt_id' _).const_mul 4).div_const Ks).const_add 1).sqrt (by positivity)).sub_const 1).const_mul (Ks / 2)
  rw [hder.deriv]
  ring

/-- At fixed Ns, the derivative of the Boltzmann electron density n0s with respect to the mass-action constant Ks is (Ns − n0s)/(2·n0s + Ks). -/
theorem deriv_boltzmann_density_wrt_mass_action_constant (Ks Ns n0s : ℝ) (hKs : 0 < Ks) (hNs : 0 < Ns) (hne : 2 * n0s + Ks ≠ 0)
    (en0s : n0s = Ks / 2 * (√(1 + 4 * Ns / Ks) - 1)) :
    deriv (fun Ks ↦ Ks / 2 * (√(1 + 4 * Ns / Ks) - 1)) Ks = (Ns - n0s) / (2 * n0s + Ks) := by
  subst en0s
  have hder : HasDerivAt (fun Ks ↦ Ks / 2 * (√(1 + 4 * Ns / Ks) - 1)) _ Ks :=
    ((hasDerivAt_id' _).div_const 2).fun_mul (((((hasDerivAt_const _ (4 * Ns)).fun_div (hasDerivAt_id' _) (by positivity)).const_add 1).sqrt (by positivity)).sub_const 1)
  rw [hder.deriv]
  grind

end IncompleteIonisationOfDonorsInA
